import Mathlib

/-!
# Barrier of a learned potential in a two-coordinate model of a vacancy hop

An oxygen vacancy hop in HfO₂ is modelled with two dimensionless coordinates: s for the hop and q for the displacement of neighbouring Hf atoms. The reference energy is V = eb·(3s² − 2s³) + kk·q²/2, with barrier eb and stiffness kk along q. A learned potential gives V + δV, with the error δV = ff·s + bb·s·q. The constants eb, kk, ff and bb are positive.

The learned surface has its minimum at s = sm and its saddle at s = sp, each with q = −bb·s/kk. Ds = sp − sm is their separation in s, and ms = sp + sm is the sum of their positions, equal to 1 − ws/(3·eb). The energy ws = bb²/(2·kk) is the amount by which relaxing q from 0 lowers the learned energy at s = 1.
-/

open Real

namespace BarrierOfALearnedPotentialIn

/-- The learned energy at the learned saddle minus that at the learned minimum equals the reference barrier times the cube of the separation of the two points in the hop coordinate, eb·Ds³. -/
theorem learned_barrier_eq_reference_barrier_mul_separation_cubed (eb kk ff bb ws ms Ds sm sp : ℝ) (heb : 0 < eb) (hkk : 0 < kk) (hff : 0 < ff)
    (hbb : 0 < bb) (ews : ws = bb ^ 2 / (2 * kk)) (ems : ms = 1 - ws / (3 * eb))
    (eDs : Ds = √(ms ^ 2 + 2 * ff / (3 * eb))) (esm : sm = (ms - Ds) / 2)
    (esp : sp = (ms + Ds) / 2) :
    eb * (3 * sp ^ 2 - 2 * sp ^ 3) + kk * ((-bb) * sp / kk) ^ 2 / 2 + (ff * sp + bb * sp * ((-bb) * sp / kk)) - (eb * (3 * sm ^ 2 - 2 * sm ^ 3) + kk * ((-bb) * sm / kk) ^ 2 / 2 + (ff * sm + bb * sm * ((-bb) * sm / kk))) = eb * Ds ^ 3 := by
  subst esp esm eDs ems ews
  grind

/-- The error δV at the learned saddle minus δV at the learned minimum equals Ds·(ff − 2·ws·ms). -/
theorem error_difference_between_learned_saddle_and_minimum (eb kk ff bb ws ms Ds sm sp : ℝ) (heb : 0 < eb) (hkk : 0 < kk) (hff : 0 < ff)
    (hbb : 0 < bb) (ews : ws = bb ^ 2 / (2 * kk)) (ems : ms = 1 - ws / (3 * eb))
    (eDs : Ds = √(ms ^ 2 + 2 * ff / (3 * eb))) (esm : sm = (ms - Ds) / 2)
    (esp : sp = (ms + Ds) / 2) :
    ff * sp + bb * sp * ((-bb) * sp / kk) - (ff * sm + bb * sm * ((-bb) * sm / kk)) = Ds * (ff - 2 * ws * ms) := by
  subst esp esm eDs ems ews
  ring

end BarrierOfALearnedPotentialIn
